import Mathlib

/-!
# Temperature shift of the turn-on voltage in shunt-limited latch-up

In a latch-up path, the well resistance shunts the emitter–base junction of the parasitic pnp transistor. The resistance varies with temperature tt as ttⁿ, and the transistor gains are taken as constant. vonT is the junction voltage at a fixed collector current. At the trigger point, however, the collector current varies as tt¹⁻ⁿ, which adds the shift delT = (1 − n)·a·tt·ln(tt/tr) to this voltage. Here tr is the starting temperature, at which the two currents agree, and a = k/q is the Boltzmann constant divided by the elementary charge. The saturation current is assumed proportional to ttˢ·exp(−w/(a·tt)), with exponent s and a constant voltage w. The value of vonT at tr is u.
-/

open Real

namespace TemperatureShiftOfTheTurnOn

/-- The derivative of the turn-on voltage shift (1 − n)·a·tt·ln(tt/tr) with respect to the temperature tt is (1 − n)·a·(1 + ln(tt/tr)). -/
theorem deriv_turn_on_voltage_shift (tt tr n a : ℝ) (htt : 0 < tt) (htr : 0 < tr) (hn : 0 < n) (ha : 0 < a) :
    deriv (fun tt ↦ (1 - n) * a * tt * log (tt / tr)) tt = (1 - n) * a * (1 + log (tt / tr)) := by
  have hder : HasDerivAt (fun tt ↦ (1 - n) * a * tt * log (tt / tr)) _ tt :=
    ((hasDerivAt_id' _).const_mul ((1 - n) * a)).fun_mul (((hasDerivAt_id' _).div_const tr).log (by positivity))
  rw [hder.deriv]
  field_simp
  ring

/-- Adding the shift delT to the fixed-current turn-on voltage vonT amounts to replacing the saturation-current exponent s by s + n − 1 in the logarithmic term of vonT. -/
theorem shifted_turn_on_voltage_eq_replace_exponent (tt tr n s u w a delT vonT : ℝ) (htt : 0 < tt) (htr : 0 < tr) (hn : 0 < n) (hs : 0 < s)
    (hu : 0 < u) (hw : 0 < w) (ha : 0 < a) (edelT : delT = (1 - n) * a * tt * log (tt / tr))
    (evonT : vonT = w - (w - u) * tt / tr - s * a * tt * log (tt / tr)) :
    vonT + delT = w - (w - u) * tt / tr - (s + n - 1) * a * tt * log (tt / tr) := by
  subst evonT edelT
  ring

end TemperatureShiftOfTheTurnOn
